import Mathlib

/-!
# Two algebraic identities behind Padé bounds for Stieltjes functions

A Stieltjes function is f(z) = ∫ dρ(x)/(1 + zx), where dρ is a non-negative weight on x ≥ 0 with finite moments and infinitely many points of increase. An example is (E − 1/2)/z, with E the ground-state energy of the dimensionless quartic oscillator with coupling z. For z > 0, Padé lower bounds on f come from maximising J = ∫ [2p − (1 + zx)p²] dρ over real trial polynomials of bounded degree. Upper bounds come from the Gauss quadrature rule of the weight x dρ, rewritten as a Radau rule for dρ.

The theorems are pointwise identities between real numbers: x > 0 is a value of the integration variable, such as a quadrature node, z > 0 is the argument of f, and p is the value of the trial polynomial at x.
-/

open Real

namespace TwoAlgebraicIdentitiesBehindPadBounds

/-- For x > 0, z > 0 and any real p, the variational integrand 2p − (1 + zx)p² equals the Stieltjes kernel 1/(1 + zx) minus the term [1 − (1 + zx)p]²/(1 + zx). -/
theorem variational_integrand_completed_square (x z p : ℝ) (hx : 0 < x) (hz : 0 < z) :
    2 * p - (1 + z * x) * p ^ 2 = 1 / (1 + z * x) - (1 - (1 + z * x) * p) ^ 2 / (1 + z * x) := by
  field_simp
  ring

/-- For x > 0 and z > 0, the Stieltjes kernel 1/(1 + zx) multiplied by −z equals [1/(1 + zx) − 1]/x. -/
theorem neg_z_times_kernel_eq_kernel_sub_one_div_x (x z : ℝ) (hx : 0 < x) (hz : 0 < z) :
    (-z) / (1 + z * x) = (1 / (1 + z * x) - 1) / x := by
  field_simp
  ring

end TwoAlgebraicIdentitiesBehindPadBounds
